import Mathlib

/-!
# Disc of least confusion under third-order spherical aberration

A rotationally symmetric lens focuses electrons from a point source on the axis into a field-free image space. Angles are small, rays are straight, and only third-order spherical aberration is kept. K is the aberration coefficient: a ray of inclination t to the axis crosses the axis at the distance K·t² before the paraxial focus. The distance of a plane from the paraxial focus, counted towards the lens, is s. In this plane the ray has the signed height t·(s − K·t²), positive before it crosses the axis. A is the inclination of the marginal ray (the aperture half-angle), and b is that of a ray from an inner zone. The caustic is the curve touched by neighbouring rays; u is the inclination of the ray touching it in the plane considered, divided by A.
-/

open Real

namespace DiscOfLeastConfusionUnderThird

/-- In a fixed plane s, the derivative of the ray height t·(s − K·t²) with respect to the inclination t is s − 3·K·t². -/
theorem deriv_ray_height_wrt_inclination (K s t : ℝ) (hK : 0 < K) (hs : 0 < s) (ht : 0 < t) :
    deriv (fun t ↦ t * (s - K * t ^ 2)) t = s - 3 * K * t ^ 2 := by
  have hder : HasDerivAt (fun t ↦ t * (s - K * t ^ 2)) _ t :=
    (hasDerivAt_id' _).fun_mul ((((hasDerivAt_id' _).fun_pow 2).const_mul K).const_sub s)
  rw [hder.deriv]
  ring

/-- The ray of inclination √(s/(3K)), which touches the caustic in the plane s, has the height (2s/3)·√(s/(3K)) there. -/
theorem ray_height_at_caustic (K s : ℝ) (hK : 0 < K) (hs : 0 < s) :
    √(s / (3 * K)) * (s - K * (√(s / (3 * K))) ^ 2) = 2 * s * √(s / (3 * K)) / 3 := by
  grind

/-- The polynomial 2u³ + 3u² − 1, whose zeros express the balance between the caustic height and the marginal ray's distance from the axis, is the product (u + 1)²·(2u − 1). -/
theorem caustic_marginal_balance_factorization (u : ℝ) (hu : 0 < u) :
    (u + 1) ^ 2 * (2 * u - 1) = 2 * u ^ 3 + 3 * u ^ 2 - 1 := by
  ring

/-- A/b times the height of the inner ray, minus the height of the marginal ray in the same plane, equals K·A·(A² − b²), which does not contain the plane position s. -/
theorem zone_height_combination_independent_of_plane (K A b s : ℝ) (hK : 0 < K) (hA : 0 < A) (hb : 0 < b) (hs : 0 < s) :
    A / b * b * (s - K * b ^ 2) - A * (s - K * A ^ 2) = K * A * (A ^ 2 - b ^ 2) := by
  field_simp
  ring

/-- The two-zone expression for a lower bound on the disc radius, K·A·(A² − b²) divided by A/b + 1, equals K·A·b·(A − b). -/
theorem two_zone_radius_bound_simplification (K A b : ℝ) (hK : 0 < K) (hA : 0 < A) (hb : 0 < b) :
    K * A * (A ^ 2 - b ^ 2) / (A / b + 1) = K * A * b * (A - b) := by
  field_simp
  ring

end DiscOfLeastConfusionUnderThird
